import Mathlib

/-!
# Hubbard local-field factors in three and two dimensions

Unpolarized spin-1/2 carriers in a parabolic band respond at zero temperature to a weak static potential of wave number q. Here kf is the Fermi wave number and Cq = e²/(4πε₀ε) is the Coulomb coupling, independent of q; all three are positive. In three dimensions the Coulomb interaction is vq = 4πCq/q². Hubbard's approximation keeps the free-carrier energies and replaces the exchange ladder element by wq = 4πCq/(q² + kf²). In two dimensions the corresponding quantities are 2πCq/q and 2πCq/√(q² + kf²).

Exchange acts only between carriers of equal spin, so the density and spin local-field factors G₊ and G₋ both equal the ladder element divided by twice the Coulomb interaction. This relation is taken as given; the theorems evaluate the ratio.
-/

open Real

namespace HubbardLocalFieldFactorsInThree

/-- In three dimensions, Hubbard's ladder element divided by twice the Coulomb interaction, wq/(2vq), equals q²/(2(q² + kf²)). -/
theorem hubbard_local_field_ratio_3d (q kf Cq vq wq : ℝ) (hq : 0 < q) (hkf : 0 < kf) (hCq : 0 < Cq)
    (evq : vq = 4 * π * Cq / q ^ 2) (ewq : wq = 4 * π * Cq / (q ^ 2 + kf ^ 2)) :
    wq / (2 * vq) = q ^ 2 / (2 * (q ^ 2 + kf ^ 2)) := by
  subst ewq evq
  field_simp

/-- In two dimensions, Hubbard's ladder element 2πCq/√(q² + kf²) divided by twice the Coulomb interaction 2πCq/q equals q/(2√(q² + kf²)). -/
theorem hubbard_local_field_ratio_2d (q kf Cq : ℝ) (hq : 0 < q) (hkf : 0 < kf) (hCq : 0 < Cq) :
    2 * π * Cq / √(q ^ 2 + kf ^ 2) / (2 * (2 * π * Cq / q)) = q / (2 * √(q ^ 2 + kf ^ 2)) := by
  field_simp

end HubbardLocalFieldFactorsInThree
